import Mathlib

/-!
# Charge transfer at buried and adaptive semiconductor–catalyst junctions

An illuminated n-type semiconductor (potential U) carries a catalyst film (U_cat) that drives an oxidation (equilibrium potential U₀). Nondegenerate electrons and holes each cross to the film in proportion to the excess of their surface concentration over equilibrium with the film. Surface band edges are fixed relative to the film in a buried junction, to the solution in an adaptive one. Recombination is gr·(exp((U_p − U)/V_T) − 1), with U_p the hole quasi-Fermi potential and V_T = kT/e.

In units of V_T, a is U, b is U_cat, o is U₀, u is U−U₀, cc is U_cat−U₀ and w is U_cat−U. ph is the equilibrium barrier for electrons over kT. Current densities are gn (electron exchange), gp (hole exchange), gl (photogeneration), gr (recombination prefactor), Jad and Jbu (holes collected, adaptive and buried). rr is (collected hole current − total current)/gn.
-/

open Real

namespace ChargeTransferAtBuriedAndAdaptive

/-- With the band edge fixed relative to the film, the excess of the surface electron concentration over its value in equilibrium with the film, divided by the effective density of states, is exp(-ph) times (exp(b - a) - 1). -/
theorem buried_electron_excess (ph a b : ℝ) (hph : 0 < ph) (ha : 0 < a) (hb : 0 < b) :
    exp (-(ph - b + a)) - exp (-(ph - b + b)) = exp (-ph) * (exp (b - a) - 1) := by
  simp only [Real.exp_add, Real.exp_sub, Real.exp_neg]
  field_simp

/-- With the band edge fixed relative to the solution, the same electron excess is exp(-ph) times the difference of two exponentials, one in the electrode potential and one in the film potential, both measured from the equilibrium potential of the reaction. -/
theorem adaptive_electron_excess (ph a b o : ℝ) (hph : 0 < ph) (ha : 0 < a) (hb : 0 < b) (ho : 0 < o) :
    exp (-(ph - o + a)) - exp (-(ph - o + b)) = exp (-ph) * (exp (-(a - o)) - exp (-(b - o))) := by
  simp only [Real.exp_add, Real.exp_sub, Real.exp_neg]
  field_simp

/-- The electron current of the adaptive junction equals an expression of the buried-junction form, with the exchange current density gn multiplied by exp(-cc). -/
theorem adaptive_electron_current_in_buried_form (cc u gn : ℝ) (hcc : 0 < cc) (hu : 0 < u) (hgn : 0 < gn) :
    gn * (exp (-u) - exp (-cc)) = gn * exp (-cc) * (exp (cc - u) - 1) := by
  simp only [Real.exp_add, Real.exp_sub, Real.exp_neg]
  field_simp

/-- At fixed rr, the derivative of the adaptive junction's electrode potential -log(rr + exp(-cc)) with respect to the catalyst overpotential cc is 1 / (1 + rr * exp cc). -/
theorem deriv_adaptive_potential_wrt_overpotential (rr cc : ℝ) (hrr : 0 < rr) (hcc : 0 < cc) :
    deriv (fun cc ↦ -log (rr + exp (-cc))) cc = 1 / (1 + rr * exp cc) := by
  have hder : HasDerivAt (fun cc ↦ -log (rr + exp (-cc))) _ cc :=
    (((hasDerivAt_id' _).fun_neg.exp.const_add rr).log (by positivity)).fun_neg
  rw [hder.deriv]
  simp only [Real.exp_add, Real.exp_sub, Real.exp_neg]
  field_simp
  ring

/-- The closed expression for the hole current Jad of the adaptive junction satisfies the balance of generation minus recombination, with the hole quasi-Fermi potential eliminated through the hole transfer law. -/
theorem adaptive_hole_current_satisfies_balance (cc u gl gp gr Jad : ℝ) (hcc : 0 < cc) (hu : 0 < u) (hgl : 0 < gl) (hgp : 0 < gp)
    (hgr : 0 < gr) (eJad : Jad = (gl - gr * (exp (cc - u) - 1)) / (1 + gr / gp * exp (-u))) :
    gl - gr * ((Jad / gp + exp cc) * exp (-u) - 1) = Jad := by
  subst eJad
  simp only [Real.exp_add, Real.exp_sub, Real.exp_neg]
  field_simp
  ring

/-- The fraction of photogenerated holes that the adaptive junction does not collect is written as a sum of two terms over a common denominator, and only the second term contains the film potential. -/
theorem adaptive_lost_hole_fraction (cc u gl gp gr Jad : ℝ) (hcc : 0 < cc) (hu : 0 < u) (hgl : 0 < gl) (hgp : 0 < gp)
    (hgr : 0 < gr) (eJad : Jad = (gl - gr * (exp (cc - u) - 1)) / (1 + gr / gp * exp (-u))) :
    1 - Jad / gl = (gr / gp * exp (-u) + gr / gl * (exp (cc - u) - 1)) / (1 + gr / gp * exp (-u)) := by
  subst eJad
  field_simp
  ring

/-- The closed expression for the hole current Jbu of the buried junction satisfies the balance of generation minus recombination, with the hole quasi-Fermi potential eliminated through the hole transfer law. -/
theorem buried_hole_current_satisfies_balance (w gl gp gr Jbu : ℝ) (hw : 0 < w) (hgl : 0 < gl) (hgp : 0 < gp) (hgr : 0 < gr)
    (eJbu : Jbu = (gl - gr * (exp w - 1)) / (1 + gr / gp * exp w)) :
    gl - gr * ((1 + Jbu / gp) * exp w - 1) = Jbu := by
  subst eJbu
  field_simp
  ring

/-- This gives the derivative of the buried junction's hole current with respect to w, the potential difference between film and back contact in units of V_T. -/
theorem deriv_buried_hole_current_wrt_photovoltage (w gl gp gr : ℝ) (hw : 0 < w) (hgl : 0 < gl) (hgp : 0 < gp) (hgr : 0 < gr) :
    deriv (fun w ↦ (gl - gr * (exp w - 1)) / (1 + gr / gp * exp w)) w = (-(gr + gr * (gl + gr) / gp)) * exp w / (1 + gr / gp * exp w) ^ 2 := by
  have hder : HasDerivAt (fun w ↦ (gl - gr * (exp w - 1)) / (1 + gr / gp * exp w)) _ w :=
    ((((hasDerivAt_id' _).exp.sub_const 1).const_mul gr).const_sub gl).fun_div (((hasDerivAt_id' _).exp.const_mul (gr / gp)).const_add 1) (by positivity)
  rw [hder.deriv]
  ring

end ChargeTransferAtBuriedAndAdaptive
